import Mathlib

/-!
# Feedback stabilisation of a varactor plate beyond pull-in with a lagging position sensor

A varactor plate (mass m, spring stiffness k, local drag coefficient b, initial gap g) is held in equilibrium at displacement x toward the fixed electrode; fringing fields are neglected. Kn = k(3x−g)/(g−x) is minus the net restoring stiffness at fixed voltage, positive for g/3 < x < g. A position sensor with first-order lag tau controls the voltage proportionally, adding a force −K times its reading's deviation from x. Small disturbances varying in time as exp(st) obey the characteristic equation

m·tau·s³ + (m+b·tau)s² + (b−Kn·tau)s + K−Kn = 0.

By the Routh–Hurwitz criterion, stability requires the feedback stiffness K to lie between Kn and the upper limit Ku = b/tau + b²/m − b·Kn·tau/m. To derive the criterion, a real cubic s³+c₂s²+c₁s+c₀ is factored as (s+p)(s²+qs+r), which defines p, q and r.
-/

open Real

namespace FeedbackStabilisationOfAVaractorPlate

/-- For the cubic (s + p)(s² + qs + r) with positive p, q and r, whose coefficients are c₂ = p + q, c₁ = pq + r and c₀ = pr, the Routh–Hurwitz combination c₂c₁ − c₀ equals q(p² + pq + r). -/
theorem hurwitz_combination_of_factored_cubic (p q r : ℝ) (hp : 0 < p) (hq : 0 < q) (hr : 0 < r) :
    (p + q) * (p * q + r) - p * r = q * (p ^ 2 + p * q + r) := by
  ring

/-- The difference Ku − Kn between the upper and lower limits of the feedback stiffness equals (m + b·tau)(b − Kn·tau)/(m·tau). -/
theorem gain_window_width (m b tau Kn Ku : ℝ) (hm : 0 < m) (hb : 0 < b) (htau : 0 < tau) (hKn : 0 < Kn)
    (eKu : Ku = b / tau + b ^ 2 / m - b * Kn * tau / m) :
    Ku - Kn = (m + b * tau) * (b - Kn * tau) / (m * tau) := by
  subst eKu
  field_simp
  ring

/-- At the upper limit K = Ku, the characteristic cubic equals (m·tau·s + m + b·tau)(s² + (b − Kn·tau)/(m·tau)) for every real s > 0. -/
theorem characteristic_cubic_factors_at_upper_gain_limit (m b tau Kn s Ku : ℝ) (hm : 0 < m) (hb : 0 < b) (htau : 0 < tau) (hKn : 0 < Kn)
    (hs : 0 < s) (eKu : Ku = b / tau + b ^ 2 / m - b * Kn * tau / m) :
    m * tau * s ^ 3 + (m + b * tau) * s ^ 2 + (b - Kn * tau) * s + Ku - Kn = (m * tau * s + m + b * tau) * (s ^ 2 + (b - Kn * tau) / (m * tau)) := by
  subst eKu
  field_simp
  ring

/-- The derivative of Kn = k(3x − g)/(g − x) with respect to the holding position x is 2kg/(g − x)², for positive x different from g. -/
theorem derivative_of_destabilising_stiffness_with_position (k g x : ℝ) (hk : 0 < k) (hg : 0 < g) (hx : 0 < x) (hne : g - x ≠ 0)
    (hne1 : (g - x) ^ 2 ≠ 0) :
    deriv (fun x ↦ k * (3 * x - g) / (g - x)) x = 2 * k * g / (g - x) ^ 2 := by
  have hder : HasDerivAt (fun x ↦ k * (3 * x - g) / (g - x)) _ x :=
    ((((hasDerivAt_id' _).const_mul 3).sub_const g).const_mul k).fun_div ((hasDerivAt_id' _).const_sub g) hne
  rw [hder.deriv]
  ring

end FeedbackStabilisationOfAVaractorPlate
